import Mathlib

/-!
# Nuclear-spin weights of naphthalene and the equilibrium fraction of a spin isomer

Naphthalene is modelled as a rigid planar D₂ₕ rotor with spinless carbons, two quartets of spin-½ protons and a totally symmetric vibronic state. Signs under the three π rotations divide spin functions and rotor levels into species A and three B species. The Pauli principle pairs like species.

In the first two theorems, p counts one quartet's A spin functions and q those of each B species. Coupling both quartets gives the weights g_A = p² + 3q² and g_B = 2pq + 2q².

In the last theorem, p and q are instead two values of g_A/g_B, such as the correct 76/60 and a miscounted 52/48. Here r = z_B/z_A, where z_A sums (2J+1)exp(−ε/kT) over the A levels (angular momentum J, energy ε, temperature T) and z_B over all B levels. The corresponding equilibrium fractions of the A isomer are p/(p+r) and q/(q+r).
-/

open Real

namespace NuclearSpinWeightsOfNaphthaleneAnd

/-- The sum g_A + 3g_B of the four spin weights of naphthalene equals (p + 3q)², the square of the total number of spin functions of one quartet. -/
theorem sum_of_weights_eq_quartet_dimension_squared (p q : ℝ) (hp : 0 < p) (hq : 0 < q) :
    p ^ 2 + 3 * q ^ 2 + 3 * (2 * p * q + 2 * q ^ 2) = (p + 3 * q) ^ 2 := by
  ring

/-- The difference g_A − g_B of the spin weights of naphthalene equals (p − q)², the square of the corresponding difference for one quartet. -/
theorem weight_difference_eq_quartet_difference_squared (p q : ℝ) (hp : 0 < p) (hq : 0 < q) :
    p ^ 2 + 3 * q ^ 2 - (2 * p * q + 2 * q ^ 2) = (p - q) ^ 2 := by
  ring

/-- For positive weight ratios p and q and the same positive ratio r of rotor sums, the equilibrium fraction of the A isomer computed with p, minus that computed with q, equals (p − q)/(p + q + r + pq/r). -/
theorem isomer_fraction_difference_for_two_weight_ratios (r p q : ℝ) (hr : 0 < r) (hp : 0 < p) (hq : 0 < q) :
    p / (p + r) - q / (q + r) = (p - q) / (p + q + r + p * q / r) := by
  field_simp
  ring

end NuclearSpinWeightsOfNaphthaleneAnd
